import Mathlib

/-!
# Moment conditions for a Yukawa ion cloud in the restricted primitive model

Ions are hard spheres of diameter d and charge ±q in a dielectric continuum. The charge density around a cation is −q·w(r), zero for r < d. The Stillinger–Lovett conditions, taken as premises, are ∫w d³r = 1 and M₂ = ∫r²w d³r = 6/κ_D², where κ_D is the inverse Debye length. Outside the core, assume a normalised Yukawa cloud, w ∝ exp(−κr)/r.

The variables are y = κd, x = κ_D·d and s = r/d; wy is d³w for s > 1. With Py = 1+y+y²/2+y³/6, integration (not proved here) gives M₂ = 6Py/(κ²(1+y)). The symbol my stands for 1+6/y²+2/(1+y), a form of M₂/d². Fy = y²(1+y)/Py is the value of x² at which this cloud meets the second-moment condition. In a combination of two normalised Yukawa clouds, the weights are 1+t and −t.
-/

open Real

namespace MomentConditionsForAYukawaIon

/-- The function (1+ys)·exp(−y(s−1))/(1+y), which for s ≥ 1 is the charge within radius s·d in units of q, central ion included, has derivative −4πs²·wy with respect to s. -/
theorem yukawa_enclosed_charge_derivative (s y wy : ℝ) (hs : 0 < s) (hy : 0 < y)
    (ewy : wy = y ^ 2 * exp ((-y) * (s - 1)) / (4 * π * (1 + y) * s)) :
    deriv (fun s ↦ (1 + y * s) * exp ((-y) * (s - 1)) / (1 + y)) s = (-4) * π * s ^ 2 * wy := by
  subst ewy
  have hder : HasDerivAt (fun s ↦ (1 + y * s) * exp ((-y) * (s - 1)) / (1 + y)) _ s :=
    ((((hasDerivAt_id' _).const_mul y).const_add 1).fun_mul (((hasDerivAt_id' _).sub_const 1).const_mul (-y)).exp).div_const (1 + y)
  rw [hder.deriv]
  field_simp
  ring

/-- The ratio Py/(1+y) of the Yukawa cloud's second moment to 6/κ² equals 1 + y²(3+y)/(6(1+y)). For the Debye–Hückel choice y = x, this is the ratio to the required value 6/κ_D². -/
theorem second_moment_excess_factor (y Py : ℝ) (hy : 0 < y) (ePy : Py = 1 + y + y ^ 2 / 2 + y ^ 3 / 6) :
    Py / (1 + y) = 1 + y ^ 2 * (3 + y) / (6 * (1 + y)) := by
  subst ePy
  field_simp
  ring

/-- The expression 6y²(1+y) − 6x²·Py, whose vanishing is the second-moment condition with denominators cleared, equals the cubic (6−x²)y³ + (6−3x²)y² − 6x²y − 6x². -/
theorem second_moment_condition_as_cubic (y x Py : ℝ) (hy : 0 < y) (hx : 0 < x) (ePy : Py = 1 + y + y ^ 2 / 2 + y ^ 3 / 6) :
    6 * y ^ 2 * (1 + y) - 6 * x ^ 2 * Py = (6 - x ^ 2) * y ^ 3 + (6 - 3 * x ^ 2) * y ^ 2 - 6 * x ^ 2 * y - 6 * x ^ 2 := by
  subst ePy
  ring

/-- The reduced second moment of the Yukawa cloud, M₂/d² = 6Py/(y²(1+y)), equals 1 + 6/y² + 2/(1+y). -/
theorem yukawa_second_moment_partial_fractions (y Py my : ℝ) (hy : 0 < y) (ePy : Py = 1 + y + y ^ 2 / 2 + y ^ 3 / 6)
    (emy : my = 1 + 6 / y ^ 2 + 2 / (1 + y)) :
    6 * Py / (y ^ 2 * (1 + y)) = my := by
  subst emy ePy
  field_simp
  ring

/-- At x² = Fy, the required reduced second moment 6/x² equals the Yukawa cloud's value 1 + 6/y² + 2/(1+y). -/
theorem required_second_moment_eq_yukawa_second_moment (y Py Fy my : ℝ) (hy : 0 < y) (ePy : Py = 1 + y + y ^ 2 / 2 + y ^ 3 / 6)
    (eFy : Fy = y ^ 2 * (1 + y) / Py) (emy : my = 1 + 6 / y ^ 2 + 2 / (1 + y)) :
    6 / Fy = my := by
  subst emy eFy ePy
  field_simp
  ring

/-- The identity 1/y² = 1/Fy − 1/6 − 1/(3(1+y)) holds. At x² = Fy, it is the relation λ² = λ_D² − d²/6 − d²/(3(1+y)), divided by d², between the screening length λ = 1/κ and the Debye length λ_D = 1/κ_D. -/
theorem screening_length_in_terms_of_debye_length (y Py Fy : ℝ) (hy : 0 < y) (ePy : Py = 1 + y + y ^ 2 / 2 + y ^ 3 / 6)
    (eFy : Fy = y ^ 2 * (1 + y) / Py) :
    1 / y ^ 2 = 1 / Fy - 1 / 6 - 1 / (3 * (1 + y)) := by
  subst eFy ePy
  field_simp
  ring

/-- The reduced second moments M₂/d² of the Yukawa clouds with y = 3 and y = 2, weighted by 1+t and −t respectively, add up to 13/6 − t. -/
theorem two_yukawa_combination_second_moment (t : ℝ) (ht : 0 < t) :
    (1 + t) * (1 + 6 / 3 ^ 2 + 2 / (1 + 3)) - t * (1 + 6 / 2 ^ 2 + 2 / (1 + 2)) = 13 / 6 - t := by
  ring

end MomentConditionsForAYukawaIon
